import Mathlib

/-!
# Spin response and Wilson ratio at the Kondo fixed point

A quantum dot's spin ½ is fully screened by one channel with constant density of states rho per spin, at particle-hole symmetry. The premised phase shift for spin σ = ±1, at energy ε from the Fermi level, is π/2 + q·ε − φ·δn(−σ), where δn(−σ) is the change in the number of opposite-spin quasiparticles. Invariance under a shift of the Fermi level fixes φ = q/rho. A field B gives Zeeman energy −σ·hh, with hh = gμB·B/2, so spin σ fills up to ε = σ·hh and δn(−σ) = −σ·rho·hh. By Friedel's sum rule, each spin's impurity occupation N is its phase shift there divided by π. Counting both spins, the impurity adds a density of states 2q/π to the bare channel's 2·rho; heat capacity coefficients γ are proportional to these. The bare channel has d(N↑ − N↓)/dhh = 2·rho.
-/

open Real

namespace SpinResponseAndWilsonRatioAt

/-- The impurity spin imbalance N↑ − N↓, the difference of the two phase shifts divided by π, has derivative 4q/π with respect to the Zeeman energy hh. -/
theorem impurity_spin_imbalance_slope (q hh rho : ℝ) (hq : 0 < q) (hhh : 0 < hh) (hrho : 0 < rho) :
    deriv (fun hh ↦ (π / 2 + q * hh + q / rho * rho * hh - (π / 2 - q * hh - q / rho * rho * hh)) / π) hh = 4 * q / π := by
  have hder : HasDerivAt (fun hh ↦ (π / 2 + q * hh + q / rho * rho * hh - (π / 2 - q * hh - q / rho * rho * hh)) / π) _ hh :=
    (((((hasDerivAt_id' _).const_mul q).const_add (π / 2)).fun_add ((hasDerivAt_id' _).const_mul (q / rho * rho))).fun_sub ((((hasDerivAt_id' _).const_mul q).const_sub (π / 2)).fun_sub ((hasDerivAt_id' _).const_mul (q / rho * rho)))).div_const π
  rw [hder.deriv]
  field_simp
  ring

/-- The susceptibility ratio of impurity to bare channel, the impurity's d(N↑ − N↓)/dhh over 2·rho, divided by their ratio of heat capacity coefficients, (2q/π)/(2·rho), equals 2. -/
theorem wilson_ratio_eq_two (q hh rho : ℝ) (hq : 0 < q) (hhh : 0 < hh) (hrho : 0 < rho) :
    deriv (fun hh ↦ (π / 2 + q * hh + q / rho * rho * hh - (π / 2 - q * hh - q / rho * rho * hh)) / π) hh / (2 * rho) / (2 * q / π / (2 * rho)) = 2 := by
  have hder : HasDerivAt (fun hh ↦ (π / 2 + q * hh + q / rho * rho * hh - (π / 2 - q * hh - q / rho * rho * hh)) / π) _ hh :=
    (((((hasDerivAt_id' _).const_mul q).const_add (π / 2)).fun_add ((hasDerivAt_id' _).const_mul (q / rho * rho))).fun_sub ((((hasDerivAt_id' _).const_mul q).const_sub (π / 2)).fun_sub ((hasDerivAt_id' _).const_mul (q / rho * rho)))).div_const π
  rw [hder.deriv]
  field_simp
  ring

end SpinResponseAndWilsonRatioAt
